import Mathlib

/-!
# Pocket pumping in a CCD: the dipole amplitude with a finite capture time

In pocket pumping, two charge packets of a three-phase CCD are clocked back and forth for nq cycles of six dwells, each of duration t. One initially empty trap holds at most one electron, always emits at rate 1/ta, and captures at rate 1/tb only while the first packet covers it (dwells 2 and 6). Emission during dwell 4 feeds the second packet, whose mean gain is the dipole amplitude.

x = exp(−t/ta) is the probability that an uncovered full trap stays full through a dwell, P = ta/(ta+tb) the steady occupation when covered, and r = exp(−t/tb−t/ta) the fraction of a departure from P surviving a covered dwell. sv is the time since covering began, and f0 an initial occupation probability. The amplitude is nq·P·x(1−x)·C minus a start-up term, where C = (1−r)(1+rx)/(1−r²x⁴).
-/

open Real

namespace PocketPumpingInACcdThe

/-- The occupation f = P + (f0 − P)·exp(−sv/tb − sv/ta), with P = ta/(ta+tb), satisfies the rate equation of a covered trap, df/dsv = (1 − f)/tb − f/ta. -/
theorem covered_trap_occupation_solves_rate_equation (f0 sv ta tb : ℝ) (hf0 : 0 < f0) (hsv : 0 < sv) (hta : 0 < ta) (htb : 0 < tb) :
    deriv (fun sv ↦ ta / (ta + tb) + (f0 - ta / (ta + tb)) * exp ((-sv) / tb - sv / ta)) sv = (1 - (ta / (ta + tb) + (f0 - ta / (ta + tb)) * exp ((-sv) / tb - sv / ta))) / tb - (ta / (ta + tb) + (f0 - ta / (ta + tb)) * exp ((-sv) / tb - sv / ta)) / ta := by
  have hder : HasDerivAt (fun sv ↦ ta / (ta + tb) + (f0 - ta / (ta + tb)) * exp ((-sv) / tb - sv / ta)) _ sv :=
    ((((hasDerivAt_id' _).fun_neg.div_const tb).fun_sub ((hasDerivAt_id' _).div_const ta)).exp.const_mul (f0 - ta / (ta + tb))).const_add (ta / (ta + tb))
  rw [hder.deriv]
  field_simp
  ring

/-- The factor x(1 − x) in the dipole amplitude equals 1/4 − (x − 1/2)². -/
theorem dipole_dwell_factor_completed_square (x : ℝ) (hx : 0 < x) :
    x * (1 - x) = 1 / 4 - (x - 1 / 2) ^ 2 := by
  ring

/-- For the steady occupation P = ta/(ta+tb), the quantity 1/(1 − P) equals 1 + ta/tb, one plus the ratio of emission time to capture time. -/
theorem inverse_steady_vacancy_eq_one_add_time_ratio (ta tb : ℝ) (hta : 0 < ta) (htb : 0 < tb) (hne : 1 - ta / (ta + tb) ≠ 0) :
    1 / (1 - ta / (ta + tb)) = 1 + ta / tb := by
  grind

/-- Starting from occupation f0 at the end of dwell 2, three uncovered dwells, a covered one, an uncovered one and another covered one give the occupation P(1 − r)(1 + rx) + r²x⁴·f0. Here an uncovered dwell maps f to x·f, and a covered dwell maps f to P + r(f − P). -/
theorem occupation_recursion_over_one_cycle (x r P f0 : ℝ) (hx : 0 < x) (hr : 0 < r) (hP : 0 < P) (hf0 : 0 < f0) :
    P + r * (x * (P + r * (x ^ 3 * f0 - P)) - P) = P * (1 - r) * (1 + r * x) + r ^ 2 * x ^ 4 * f0 := by
  ring

/-- The occupation P·C = P(1 − r)(1 + rx)/(1 − r²x⁴) is a fixed point of the one-cycle map f ↦ P(1 − r)(1 + rx) + r²x⁴·f, provided the denominator is nonzero. -/
theorem fixed_point_of_occupation_recursion (x r P : ℝ) (hx : 0 < x) (hr : 0 < r) (hP : 0 < P) (hne : 1 - r ^ 2 * x ^ 4 ≠ 0) :
    P * (1 - r) * (1 + r * x) + r ^ 2 * x ^ 4 * P * (1 - r) * (1 + r * x) / (1 - r ^ 2 * x ^ 4) = P * (1 - r) * (1 + r * x) / (1 - r ^ 2 * x ^ 4) := by
  field_simp
  ring

/-- The relative amplitude loss 1 − C factors as r(1 − x)(1 + rx(1 + x + x²))/(1 − r²x⁴), provided the denominator is nonzero. -/
theorem relative_amplitude_loss_factorization (x r : ℝ) (hx : 0 < x) (hr : 0 < r) (hne : 1 - r ^ 2 * x ^ 4 ≠ 0) :
    1 - (1 - r) * (1 + r * x) / (1 - r ^ 2 * x ^ 4) = r * (1 - x) * (1 + r * x * (1 + x + x ^ 2)) / (1 - r ^ 2 * x ^ 4) := by
  field_simp
  ring

/-- With m = 1 + ta/tb, the product of P and m/(m + 2), the short-dwell value of C, equals ta/(ta + 3·tb). This is the steady occupation with the capture rate divided by three. -/
theorem short_dwell_occupation_eq_steady_state_at_third_capture_rate (ta tb : ℝ) (hta : 0 < ta) (htb : 0 < tb) :
    ta / (ta + tb) * (1 + ta / tb) / (3 + ta / tb) = ta / (ta + 3 * tb) := by
  field_simp
  ring

/-- The ratio of P·r·x²(1 − x), the start-up term to first order in r, to the first-order amplitude loss nq·P·x(1 − x)·r(1 − x) equals x/(nq(1 − x)), for x ≠ 1. -/
theorem ratio_of_startup_term_to_first_order_correction (x r P nq : ℝ) (hx : 0 < x) (hr : 0 < r) (hP : 0 < P) (hnq : 0 < nq)
    (hne : nq * P * x * (1 - x) * r * (1 - x) ≠ 0) (hne1 : nq * (1 - x) ≠ 0) :
    P * r * x ^ 2 * (1 - x) / (nq * P * x * (1 - x) * r * (1 - x)) = x / (nq * (1 - x)) := by
  field_simp

end PocketPumpingInACcdThe
